import Mathlib

/-!
# Fermi level and charge states of an amphoteric vacancy in 4H-SiC

Carbon vacancies of density N in 4H-SiC are modelled as centres with charge states +, 0 and − in thermal equilibrium. The number m = −1, 0, +1 counts a centre's electrons relative to the neutral state. The Fermi level EF enters as x = [EF − ε(+/−)]/kT, where ε(+/−) is the midpoint of the levels ε(+/0) and ε(0/−). The neutral state has the relative weight a = (g₀/2g) exp(U/2kT), with U = ε(0/−) − ε(+/0), degeneracy g for each charged state and g₀ for the neutral one.

Two samples have opposite net doping ±D, fully ionised dopants and negligible free carriers. Their Fermi levels differ by ΔEF (donor-rich minus acceptor-rich). Then y = ΔEF/2kT, th = artanh(D/N), and neutrality gives a = sinh(y − th)/sinh th.
-/

open Real

namespace FermiLevelAndChargeStatesOf

/-- The derivative of the mean electron number ⟨m⟩ = sinh x/(cosh x + a) with respect to the reduced Fermi level x equals the variance ⟨m²⟩ − ⟨m⟩². -/
theorem deriv_mean_electron_number_eq_variance (x a : ℝ) (ha : 0 < a) :
    deriv (fun x ↦ sinh x / (cosh x + a)) x = cosh x / (cosh x + a) - (sinh x / (cosh x + a)) ^ 2 := by
  have hder : HasDerivAt (fun x ↦ sinh x / (cosh x + a)) _ x :=
    (hasDerivAt_id' _).sinh.fun_div ((hasDerivAt_id' _).cosh.add_const a) (by positivity)
  rw [hder.deriv]
  field_simp

/-- At fixed th, the neutral weight sinh(y − th)/sinh th inferred from the two Fermi levels changes with their scaled difference y at the rate cosh(y − th)/sinh th. -/
theorem deriv_neutral_weight_wrt_fermi_level_step (y th : ℝ) (hy : 0 < y) (hth : 0 < th) :
    deriv (fun y ↦ sinh (y - th) / sinh th) y = cosh (y - th) / sinh th := by
  have hder : HasDerivAt (fun y ↦ sinh (y - th) / sinh th) _ y :=
    ((hasDerivAt_id' _).sub_const th).sinh.div_const (sinh th)
  rw [hder.deriv]
  ring

end FermiLevelAndChargeStatesOf
